import Mathlib

/-!
# Ground multiplet of 4fⁿ: Landé intervals and g factors

A free ion has a partly filled 4f shell, whose lowest term is assumed to follow Hund's first two rules. To first order, the spin–orbit coupling ζΣlᵢ·sᵢ (ζ>0) acts within this term as A·(L·S), with A = ζ/(2S) below half filling and A = −ζ/(2S) above. Angular momenta are in units of ħ, magnetic fields are weak, and the spin g factor is 2.

In these algebraic identities, p is the electron number beyond half filling, while n counts electrons up to half filling and holes beyond it. Ln = n(7−n)/2 and Sn = n/2 are the Hund term's orbital and spin quantum numbers. Ls, Ss, Js are a level's quantum numbers L, S, J. EJ is its eigenvalue of L·S (its energy shift divided by A), and gJ is its Landé factor.
-/

open Real

namespace GroundMultipletOfFLandIntervals

/-- For p electrons, the expression ν(7−ν)/2 at the hole number ν = 14−p equals (p−7)(14−p)/2, the orbital quantum number of the Hund term beyond half filling. -/
theorem hund_orbital_momentum_from_hole_count (p : ℝ) (hp : 0 < p) :
    (14 - p) * (7 - (14 - p)) / 2 = (p - 7) * (14 - p) / 2 := by
  ring

/-- The values of L·S = [J(J+1)−L(L+1)−S(S+1)]/2 at J and at J−1 differ by J. This is the interval between neighbouring levels in units of A. -/
theorem lande_interval_rule (Ls Ss Js EJ : ℝ) (hLs : 0 < Ls) (hSs : 0 < Ss) (hJs : 0 < Js)
    (eEJ : EJ = (Js * (Js + 1) - Ls * (Ls + 1) - Ss * (Ss + 1)) / 2) :
    EJ - ((Js - 1) * (Js - 1 + 1) - Ls * (Ls + 1) - Ss * (Ss + 1)) / 2 = Js := by
  subst eEJ
  ring

/-- The values of L·S at J = L+S and J = L−S differ by S(2L+1). For L ≥ S this is the width of the multiplet in units of |A|. -/
theorem multiplet_width (Ls Ss : ℝ) (hLs : 0 < Ls) (hSs : 0 < Ss) :
    ((Ls + Ss) * (Ls + Ss + 1) - Ls * (Ls + 1) - Ss * (Ss + 1)) / 2 - ((Ls - Ss) * (Ls - Ss + 1) - Ls * (Ls + 1) - Ss * (Ss + 1)) / 2 = Ss * (2 * Ls + 1) := by
  ring

/-- For J > 0, the projection formula 1 + ⟨S·J⟩/[J(J+1)], with ⟨S·J⟩ = S(S+1) + EJ, equals the Landé factor 3/2 + [S(S+1)−L(L+1)]/[2J(J+1)]. -/
theorem lande_factor_from_projection (Ls Ss Js EJ gJ : ℝ) (hLs : 0 < Ls) (hSs : 0 < Ss) (hJs : 0 < Js)
    (eEJ : EJ = (Js * (Js + 1) - Ls * (Ls + 1) - Ss * (Ss + 1)) / 2)
    (egJ : gJ = 3 / 2 + (Ss * (Ss + 1) - Ls * (Ls + 1)) / (2 * Js * (Js + 1))) :
    1 + (Ss * (Ss + 1) + EJ) / (Js * (Js + 1)) = gJ := by
  subst egJ eEJ
  field_simp
  ring

/-- For p electrons and ν = 14−p ≠ 0 holes, the Hund term has (L+S)/ν = (p−6)/2. Beyond half filling, this is the gap from the ground level to the next level in units of ζ. -/
theorem inverted_multiplet_first_gap (p : ℝ) (hp : 0 < p) (hne : 14 - p ≠ 0) :
    ((14 - p) * (7 - (14 - p)) / 2 + (14 - p) / 2) / (14 - p) = (p - 6) / 2 := by
  field_simp
  ring

end GroundMultipletOfFLandIntervals
